import Mathlib

/-!
# Fluorine utilisation in clearing a non-uniform silicon film

Fluorine atoms, supplied at constant rate Q to a well-mixed volume V, etch a silicon film of initial area A₀. At F density n, pumping and recombination remove Ln (L constant), and the still-coated area A consumes kAn. Clearing the film takes N atoms; t₀ = N/Q.

The dimensionless symbols are the loss ratio l = L/(kA₀), the ratio rr of maximum to mean film thickness, ee = V/(Lt₀), the time u in units of t₀, and the coated fraction aa = A/A₀. The scaled density is y = Ln/Q, and yy is its value at u = 0, the start of an interval over which aa is treated as constant.

The premises are the fluorine balance ee·dy/du = 1 − (1 + aa/l)·y and the resulting utilisation (fraction of supplied fluorine bound in film products) in the limit ee → 0, U₀(rr) = 1/(1 + l·rr).
-/

open Real

namespace FluorineUtilisationInClearingANon

/-- For l > 0, the utilisation relative to a uniform film, U₀(rr)/U₀(1) = (1 + l)/(1 + l·rr), has derivative −l/(1 + l) with respect to the thickness ratio rr at rr = 1. -/
theorem relative_utilisation_slope_at_uniform_film (l : ℝ) (hl : 0 < l) :
    deriv (fun rr ↦ (1 + l) / (1 + l * rr)) 1 = (-l) / (1 + l) := by
  have hder : HasDerivAt (fun rr ↦ (1 + l) / (1 + l * rr)) _ 1 :=
    (hasDerivAt_const _ (1 + l)).fun_div (((hasDerivAt_id' _).const_mul l).const_add 1) (by positivity)
  rw [hder.deriv]
  field_simp
  ring

/-- For positive u, l, ee, yy and a constant positive coated fraction aa, the scaled density y(u) = l/(l + aa) + (yy − l/(l + aa))·exp(−(1 + aa/l)·u/ee) satisfies the fluorine balance ee·dy/du = 1 − (1 + aa/l)·y. -/
theorem exponential_relaxation_solves_fluorine_balance (u l ee aa yy : ℝ) (hu : 0 < u) (hl : 0 < l) (hee : 0 < ee) (haa : 0 < aa) (hyy : 0 < yy) :
    ee * deriv (fun u ↦ l / (l + aa) + (yy - l / (l + aa)) * exp ((-(1 + aa / l)) * u / ee)) u = 1 - (1 + aa / l) * (l / (l + aa) + (yy - l / (l + aa)) * exp ((-(1 + aa / l)) * u / ee)) := by
  have hder : HasDerivAt (fun u ↦ l / (l + aa) + (yy - l / (l + aa)) * exp ((-(1 + aa / l)) * u / ee)) _ u :=
    ((((hasDerivAt_id' _).const_mul (-(1 + aa / l))).div_const ee).exp.const_mul (yy - l / (l + aa))).const_add (l / (l + aa))
  rw [hder.deriv]
  field_simp
  ring

end FluorineUtilisationInClearingANon
